import Mathlib

/-!
# Pulsed-gradient spin echo: the half-sine wavenumber and the calibration sensitivity of the diffusion coefficient

In an unbounded, homogeneous, isotropic liquid at rest, self-diffusion with coefficient D attenuates a spin echo as S/S₀ = exp(−bD). Two identical gradient pulses flank an ideal refocusing π pulse. They have peak amplitude Gp and duration dl, and their onsets are separated by De. The gyromagnetic ratio is gam, and t is the time since the first pulse's onset. The wavenumber q is gam times the time integral of the effective gradient, and b is the time integral of q². We take as given b = (gam·Gp·a·dl)²·(De − kap·dl), where a is the pulse area divided by Gp·dl and kap is a shape coefficient (1/3 for rectangular, 1/4 for half-sine pulses).

At fixed measured attenuation and pulse shape, the inferred D is proportional to 1/b, hence to Dinv = 1/((gam·Gp·dl)²·(De − kap·dl)). The logarithmic derivatives of Dinv are thus those of the inferred D.
-/

open Real

namespace PulsedGradientSpinEchoTheHalf

/-- The wavenumber during a half-sine pulse, q(t) = gam·Gp·dl·(1 − cos(π·t/dl))/π, has time derivative gam·Gp·sin(π·t/dl), which is the gyromagnetic ratio times the gradient. -/
theorem half_sine_wavenumber_derivative (t gam Gp dl : ℝ) (ht : 0 < t) (hgam : 0 < gam) (hGp : 0 < Gp) (hdl : 0 < dl) :
    deriv (fun t ↦ gam * Gp * dl * (1 - cos (π * t / dl)) / π) t = gam * Gp * sin (π * t / dl) := by
  have hder : HasDerivAt (fun t ↦ gam * Gp * dl * (1 - cos (π * t / dl)) / π) _ t :=
    (((((hasDerivAt_id' _).const_mul π).div_const dl).cos.const_sub 1).const_mul (gam * Gp * dl)).div_const π
  rw [hder.deriv]
  field_simp

/-- The logarithmic derivative of Dinv with respect to the peak gradient amplitude, (Gp/Dinv)·∂Dinv/∂Gp, equals −2. -/
theorem inferred_diffusion_log_sensitivity_to_gradient_amplitude (gam Gp dl De kap Dinv : ℝ) (hgam : 0 < gam) (hGp : 0 < Gp) (hdl : 0 < dl) (hDe : 0 < De)
    (hkap : 0 < kap) (hne : (gam * Gp * dl) ^ 2 * (De - kap * dl) ≠ 0) (hne1 : Dinv ≠ 0)
    (eDinv : Dinv = 1 / ((gam * Gp * dl) ^ 2 * (De - kap * dl))) :
    Gp * deriv (fun Gp ↦ 1 / ((gam * Gp * dl) ^ 2 * (De - kap * dl))) Gp / Dinv = -2 := by
  subst eDinv
  have hder : HasDerivAt (fun Gp ↦ 1 / ((gam * Gp * dl) ^ 2 * (De - kap * dl))) _ Gp :=
    (hasDerivAt_const _ 1).fun_div (((((hasDerivAt_id' _).const_mul gam).mul_const dl).fun_pow 2).mul_const (De - kap * dl)) hne
  rw [hder.deriv]
  grind

/-- The logarithmic derivative of Dinv with respect to the pulse duration, (dl/Dinv)·∂Dinv/∂dl, equals −(2 − kap·dl/(De − kap·dl)). -/
theorem inferred_diffusion_log_sensitivity_to_pulse_duration (gam Gp dl De kap Dinv : ℝ) (hgam : 0 < gam) (hGp : 0 < Gp) (hdl : 0 < dl) (hDe : 0 < De)
    (hkap : 0 < kap) (hne : (gam * Gp * dl) ^ 2 * (De - kap * dl) ≠ 0) (hne1 : Dinv ≠ 0)
    (hne2 : De - kap * dl ≠ 0) (eDinv : Dinv = 1 / ((gam * Gp * dl) ^ 2 * (De - kap * dl))) :
    dl * deriv (fun dl ↦ 1 / ((gam * Gp * dl) ^ 2 * (De - kap * dl))) dl / Dinv = -(2 - kap * dl / (De - kap * dl)) := by
  subst eDinv
  have hder : HasDerivAt (fun dl ↦ 1 / ((gam * Gp * dl) ^ 2 * (De - kap * dl))) _ dl :=
    (hasDerivAt_const _ 1).fun_div ((((hasDerivAt_id' _).const_mul (gam * Gp)).fun_pow 2).fun_mul (((hasDerivAt_id' _).const_mul kap).const_sub De)) hne
  rw [hder.deriv]
  grind

/-- The logarithmic derivative of Dinv with respect to the separation of the pulse onsets, (De/Dinv)·∂Dinv/∂De, equals −De/(De − kap·dl). -/
theorem inferred_diffusion_log_sensitivity_to_pulse_separation (gam Gp dl De kap Dinv : ℝ) (hgam : 0 < gam) (hGp : 0 < Gp) (hdl : 0 < dl) (hDe : 0 < De)
    (hkap : 0 < kap) (hne : (gam * Gp * dl) ^ 2 * (De - kap * dl) ≠ 0) (hne1 : Dinv ≠ 0)
    (hne2 : De - kap * dl ≠ 0) (eDinv : Dinv = 1 / ((gam * Gp * dl) ^ 2 * (De - kap * dl))) :
    De * deriv (fun De ↦ 1 / ((gam * Gp * dl) ^ 2 * (De - kap * dl))) De / Dinv = (-De) / (De - kap * dl) := by
  subst eDinv
  have hder : HasDerivAt (fun De ↦ 1 / ((gam * Gp * dl) ^ 2 * (De - kap * dl))) _ De :=
    (hasDerivAt_const _ 1).fun_div (((hasDerivAt_id' _).sub_const (kap * dl)).const_mul ((gam * Gp * dl) ^ 2)) hne
  rw [hder.deriv]
  field_simp
  ring

end PulsedGradientSpinEchoTheHalf
